import Mathlib

/-!
# Onsager reaction term in the Sherrington–Kirkpatrick spin glass: cavity field, edge mode and spherical entropy

In the Sherrington–Kirkpatrick spin glass, N spins have independent Gaussian couplings of mean zero and variance Jc²/N; Boltzmann's constant is 1.

In the cavity identity, a spin of value mm, in external field k13, is added at inverse temperature bt. The field y from the other spins is assumed Gaussian before the addition, with mean k12 and variance t.

In the susceptibility identity, t is instead the temperature. Linearised about zero magnetisation, the Thouless–Anderson–Palmer equations give a mode with coupling eigenvalue λ the susceptibility 1/(t − λ + Jc²/t), where Jc²/t is the Onsager term. For large N the largest eigenvalue is 2·Jc.

In the spherical model, independent Gaussian spins of variance 1 − q have entropy (N/2) ln(1 − q) plus a constant, q being the mean squared magnetisation. Here N = 3, with magnetisations m1, m2, m3 and q = (m1² + m2² + m3²)/3.
-/

open Real

namespace OnsagerReactionTermInTheSherrington

/-- For positive t, bt, k12 and k13, the exponent of the joint weight of the added spin and the cavity field equals a Gaussian exponent in y with variance t and shifted mean k12 + bt·t·mm, plus the y-independent terms bt·mm·(k12 + k13) + bt²·t·mm²/2. -/
theorem cavity_weight_exponent_complete_square (t bt k12 k13 y mm : ℝ) (ht : 0 < t) (hbt : 0 < bt) (hk12 : 0 < k12) (hk13 : 0 < k13) :
    (-(y - k12) ^ 2) / (2 * t) + bt * mm * (y + k13) = (-(y - k12 - bt * t * mm) ^ 2) / (2 * t) + bt * mm * (k12 + k13) + bt ^ 2 * t * mm ^ 2 / 2 := by
  field_simp
  ring

/-- For positive temperature t and coupling scale Jc with t ≠ Jc, the susceptibility 1/(t − 2·Jc + Jc²/t) of the mode with eigenvalue 2·Jc equals t/(t − Jc)². -/
theorem edge_mode_susceptibility_with_onsager_term (t Jc : ℝ) (ht : 0 < t) (hJc : 0 < Jc) (hne : t - 2 * Jc + Jc ^ 2 / t ≠ 0)
    (hne1 : (t - Jc) ^ 2 ≠ 0) :
    1 / (t - 2 * Jc + Jc ^ 2 / t) = t / (t - Jc) ^ 2 := by
  field_simp
  ring

/-- For three spins with positive magnetisations and q ≠ 1, the derivative of the entropy expression (3/2) ln(1 − q) with respect to m1, at fixed m2 and m3, is −m1/(1 − q). -/
theorem spherical_entropy_derivative_three_spins (m1 m2 m3 : ℝ) (hm1 : 0 < m1) (hm2 : 0 < m2) (hm3 : 0 < m3)
    (hne : 1 - (m1 ^ 2 + m2 ^ 2 + m3 ^ 2) / 3 ≠ 0) :
    deriv (fun m1 ↦ 3 * log (1 - (m1 ^ 2 + m2 ^ 2 + m3 ^ 2) / 3) / 2) m1 = (-m1) / (1 - (m1 ^ 2 + m2 ^ 2 + m3 ^ 2) / 3) := by
  have hder : HasDerivAt (fun m1 ↦ 3 * log (1 - (m1 ^ 2 + m2 ^ 2 + m3 ^ 2) / 3) / 2) _ m1 :=
    ((((((((hasDerivAt_id' _).fun_pow 2).add_const (m2 ^ 2)).add_const (m3 ^ 2)).div_const 3).const_sub 1).log hne).const_mul 3).div_const 2
  rw [hder.deriv]
  ring

end OnsagerReactionTermInTheSherrington
